import Mathlib

/-!
# Temperature derivatives of hydrogen sticking and the energy of desorbed molecules

Hydrogen sticks to a surface with probability S. By detailed balance, mean desorption energies follow from temperature derivatives of ln S. Translation, internal states and surface have canonical populations at temperatures T_g, T_i, T_s; T is their common equilibrium value.

In the flux identity, y is the translational energy, a = k_BT_g, and fE is the Maxwell flux distribution at y.

In the Arrhenius identity, w is a fixed threshold energy for sticking and a = k_BT.

In the lattice identity, a distortion with elastic energy u²/(4l) lowers the dissociation barrier from v to v − u; l is the coupling energy.

In the two-level identity, two vibrational levels lie ε apart, and the upper has r times the sticking probability S₀ of the lower. There w = ε/(k_BT) and a = T_i/T are dimensionless, with T_g = T_s = T.
-/

open Real

namespace TemperatureDerivativesOfHydrogenStickingAnd

/-- For the Maxwell flux distribution fE = y·exp(−y/a)/a², the derivative with respect to a = k_BT_g at fixed energy y, multiplied by a², equals (y − 2a)·fE. -/
theorem maxwell_flux_temperature_derivative (a y fE : ℝ) (ha : 0 < a) (hy : 0 < y) (efE : fE = y * exp ((-y) / a) / a ^ 2) :
    a ^ 2 * deriv (fun a ↦ y * exp ((-y) / a) / a ^ 2) a = (y - 2 * a) * fE := by
  subst efE
  have hder : HasDerivAt (fun a ↦ y * exp ((-y) / a) / a ^ 2) _ a :=
    (((hasDerivAt_const _ (-y)).fun_div (hasDerivAt_id' _) (by positivity)).exp.const_mul y).fun_div ((hasDerivAt_id' _).fun_pow 2) (by positivity)
  rw [hder.deriv]
  field_simp
  ring

/-- For the sticking probability S = exp(−w/a), the Arrhenius energy a²·d(ln S)/da equals the threshold w. -/
theorem arrhenius_energy_eq_threshold (a w : ℝ) (ha : 0 < a) (hw : 0 < w) :
    a ^ 2 * deriv (fun a ↦ log (exp ((-w) / a))) a = w := by
  have hder : HasDerivAt (fun a ↦ log (exp ((-w) / a))) _ a :=
    ((hasDerivAt_const _ (-w)).fun_div (hasDerivAt_id' _) (by positivity)).exp.log (by positivity)
  rw [hder.deriv]
  field_simp
  ring

/-- At the barrier lowering u = 2l, the remaining barrier v − u and the elastic energy u²/(4l) of the lattice add up to v − l. -/
theorem barrier_plus_lattice_energy_at_twice_coupling (v l : ℝ) (hv : 0 < v) (hl : 0 < l) :
    v - 2 * l + (2 * l) ^ 2 / (4 * l) = v - l := by
  field_simp
  ring

/-- For two vibrational levels, with S/S₀ = (1 + rq)/(1 + q) and q = exp(−w/a), the derivative of ln(S/S₀) with respect to a = T_i/T at a = 1 equals w·(rq/(1 + rq) − q/(1 + q)), evaluated at q = exp(−w). -/
theorem two_level_log_sticking_internal_temperature_derivative (w r : ℝ) (hw : 0 < w) (hr : 0 < r) :
    deriv (fun a ↦ log ((1 + r * exp ((-w) / a)) / (1 + exp ((-w) / a)))) 1 = w * (r * exp (-w) / (1 + r * exp (-w)) - exp (-w) / (1 + exp (-w))) := by
  have hder : HasDerivAt (fun a ↦ log ((1 + r * exp ((-w) / a)) / (1 + exp ((-w) / a)))) _ 1 :=
    (((((hasDerivAt_const _ (-w)).fun_div (hasDerivAt_id' _) (by positivity)).exp.const_mul r).const_add 1).fun_div (((hasDerivAt_const _ (-w)).fun_div (hasDerivAt_id' _) (by positivity)).exp.const_add 1) (by positivity)).log (by positivity)
  rw [hder.deriv]
  field_simp
  ring

end TemperatureDerivativesOfHydrogenStickingAnd
